import Mathlib

/-!
# The rim correction to the mean ring size of a finite planar network

A finite patch of a planar network, such as a projected germania bilayer, has Vv vertices, E edges, F rings (faces) and mean coordination zz = 2E/Vv. Its rim consists of disjoint loops with Pv edges altogether; ch is the number of connected pieces minus holes, assumed positive wherever it appears. The premises are Euler's formula F = E−Vv+ch and that ring sizes sum to 2E−Pv.

With a three-connected interior, b2 and b3 count two- and three-connected rim vertices, so Pv = b2+b3 and 2E = 3(Vv−b2)+2·b2. The ring charge is the sum of (6−size) over all rings. Derivatives are with respect to x = 1/Vv, at fixed b2, b3 and ch.

In the examples, kk counts squares in a row, mm is the size of a central ring surrounded by mm rings of size ll, and kf counts rings along each side of a hexagonal honeycomb flake.
-/

open Real

namespace TheRimCorrectionToTheMean

/-- The mean ring size, the sum of ring sizes zz·Vv − Pv divided by the ring number zz·Vv/2 − Vv + ch, equals 2(zz − Pv/Vv)/(zz − 2 + 2·ch/Vv) when the denominators are nonzero. -/
theorem mean_ring_size_from_coordination_and_rim (Vv Pv ch zz : ℝ) (hVv : 0 < Vv) (hPv : 0 < Pv) (hch : 0 < ch) (hzz : 0 < zz)
    (hne : zz * Vv / 2 - Vv + ch ≠ 0) (hne1 : zz - 2 + 2 * ch / Vv ≠ 0) :
    (zz * Vv - Pv) / (zz * Vv / 2 - Vv + ch) = 2 * (zz - Pv / Vv) / (zz - 2 + 2 * ch / Vv) := by
  field_simp

/-- For a single row of kk squares, with 3kk + 1 edges and 2kk + 2 vertices, all on the rim, the mean ring size (2E − Pv)/(E − Vv + 1) equals four. -/
theorem row_of_squares_has_mean_ring_size_four (kk : ℝ) (hkk : 0 < kk) (hne : 3 * kk + 1 - (2 * kk + 2) + 1 ≠ 0) :
    (2 * (3 * kk + 1) - (2 * kk + 2)) / (3 * kk + 1 - (2 * kk + 2) + 1) = 4 := by
  grind

/-- With 2E = 3(Vv − b2) + 2·b2, the ring number E − Vv + ch equals (Vv − b2)/2 + ch. -/
theorem ring_number_with_three_connected_interior (Vv ch b2 : ℝ) (hVv : 0 < Vv) (hch : 0 < ch) (hb2 : 0 < b2) :
    (3 * (Vv - b2) + 2 * b2) / 2 - Vv + ch = (Vv - b2) / 2 + ch := by
  ring

/-- With 2E = 3(Vv − b2) + 2·b2 and Pv = b2 + b3, the sum of ring sizes 2E − Pv equals 3(Vv − b2) + b2 − b3. -/
theorem ring_size_sum_with_three_connected_interior (Vv b2 b3 : ℝ) (hVv : 0 < Vv) (hb2 : 0 < b2) (hb3 : 0 < b3) :
    3 * (Vv - b2) + 2 * b2 - (b2 + b3) = 3 * (Vv - b2) + b2 - b3 := by
  ring

/-- For a patch with a three-connected interior, six times the ring number minus the sum of ring sizes equals 6·ch + b3 − b2. The vertex number Vv cancels. -/
theorem ring_charge_from_rim_vertices (Vv ch b2 b3 : ℝ) (hVv : 0 < Vv) (hch : 0 < ch) (hb2 : 0 < b2) (hb3 : 0 < b3) :
    6 * ((Vv - b2) / 2 + ch) - (3 * (Vv - b2) + b2 - b3) = 6 * ch + b3 - b2 := by
  ring

/-- For a central ring of size mm surrounded by mm rings of size ll, the ring charge summed ring by ring equals 6·ch + b3 − b2 with ch = 1, b3 = mm and b2 = mm(ll − 4). -/
theorem ring_charge_of_surrounded_ring_matches_rim_count (mm ll : ℝ) (hmm : 0 < mm) (hll : 0 < ll) :
    6 - mm + mm * (6 - ll) = 6 + mm - mm * (ll - 4) := by
  ring

/-- When the central ring counts as a hole, the charge mm(6 − ll) of the surrounding rings equals 6·ch + b3 − b2 with ch = 0, b3 = 2mm and b2 = mm(ll − 4). -/
theorem ring_charge_of_surrounded_hole_matches_rim_count (mm ll : ℝ) (hmm : 0 < mm) (hll : 0 < ll) :
    mm * (6 - ll) = 2 * mm - mm * (ll - 4) := by
  ring

/-- With zz = 3 − b2·x and Pv = b2 + b3, the derivative of the mean ring size with respect to x = 1/Vv at x = 0 is 4·b2 − 2(b2 + b3) − 12·ch. -/
theorem mean_ring_size_first_order_in_inverse_vertex_number (ch b2 b3 : ℝ) (hch : 0 < ch) (hb2 : 0 < b2) (hb3 : 0 < b3)
    (hne : 1 - b2 * 0 + 2 * ch * 0 ≠ 0) :
    deriv (fun x ↦ 2 * (3 - b2 * x - (b2 + b3) * x) / (1 - b2 * x + 2 * ch * x)) 0 = 4 * b2 - 2 * (b2 + b3) - 12 * ch := by
  have hder : HasDerivAt (fun x ↦ 2 * (3 - b2 * x - (b2 + b3) * x) / (1 - b2 * x + 2 * ch * x)) _ 0 :=
    (((((hasDerivAt_id' _).const_mul b2).const_sub 3).fun_sub ((hasDerivAt_id' _).const_mul (b2 + b3))).const_mul 2).fun_div ((((hasDerivAt_id' _).const_mul b2).const_sub 1).fun_add ((hasDerivAt_id' _).const_mul (2 * ch))) (by positivity)
  rw [hder.deriv]
  ring

/-- The infinite-sheet formula 2zz/(zz − 2), evaluated at the patch's own coordination zz = 3 − b2·x, has derivative 4·b2 with respect to x = 1/Vv at x = 0. -/
theorem infinite_sheet_formula_first_order_in_inverse_vertex_number (b2 : ℝ) (hb2 : 0 < b2) (hne : 1 - b2 * 0 ≠ 0) :
    deriv (fun x ↦ 2 * (3 - b2 * x) / (1 - b2 * x)) 0 = 4 * b2 := by
  have hder : HasDerivAt (fun x ↦ 2 * (3 - b2 * x) / (1 - b2 * x)) _ 0 :=
    ((((hasDerivAt_id' _).const_mul b2).const_sub 3).const_mul 2).fun_div (((hasDerivAt_id' _).const_mul b2).const_sub 1) (by positivity)
  rw [hder.deriv]
  ring

/-- For a hexagonal honeycomb flake with Vv = 6kf², b2 = 6kf and ch = 1, the ring number (Vv − b2)/2 + ch equals 3kf(kf − 1) + 1. -/
theorem honeycomb_flake_ring_number (kf : ℝ) (hkf : 0 < kf) :
    (6 * kf ^ 2 - 6 * kf) / 2 + 1 = 3 * kf * (kf - 1) + 1 := by
  ring

end TheRimCorrectionToTheMean
